import Mathlib

/-!
# Electron charge of an nMOS structure near the empty channel

An nMOS structure has a uniformly doped p-type silicon body with acceptor density N and semiconductor permittivity ε. The acceptors in the depletion region are ionised and holes are neglected there. The electrons follow Boltzmann statistics and form a sheet of zero thickness at the oxide interface. Q is the magnitude of their charge and C the oxide capacitance, both per unit area; e is the elementary charge. Potentials are measured from the neutral body.

In the first theorem, a is the surface potential, much larger than the thermal voltage p = k_BT/e, and y is the ratio of electron density to N at the interface. Then Q/√(2eεN) = √(a + p·y) − √a.

In the second, s is the surface potential, a its value at the same gate voltage without electrons, and k = √(2eεN)/C. With constant flat-band voltage, Q/C = a − s + k(√a − √s).
-/

open Real

namespace ElectronChargeOfAnNmosStructure

/-- At fixed surface potential a, the derivative of Q/√(2eεN) with respect to the density ratio y, taken at y = 0, is p/(2√a). -/
theorem deriv_scaled_electron_charge_by_surface_density_ratio_at_zero (a p : ℝ) (ha : 0 < a) (hp : 0 < p) :
    deriv (fun y ↦ √(a + p * y) - √a) 0 = p / (2 * √a) := by
  have hder : HasDerivAt (fun y ↦ √(a + p * y) - √a) _ 0 :=
    ((((hasDerivAt_id' _).const_mul p).const_add a).sqrt (by positivity)).sub_const (√a)
  rw [hder.deriv]
  ring

/-- At fixed gate voltage, the derivative of Q/C with respect to the surface potential s, taken at the empty-channel value s = a, is −(1 + k/(2√a)). -/
theorem deriv_scaled_electron_charge_by_surface_potential_at_empty_channel (a k : ℝ) (ha : 0 < a) (hk : 0 < k) :
    deriv (fun s ↦ a - s + k * (√a - √s)) a = -(1 + k / (2 * √a)) := by
  have hder : HasDerivAt (fun s ↦ a - s + k * (√a - √s)) _ a :=
    ((hasDerivAt_id' _).const_sub a).fun_add ((((hasDerivAt_id' _).sqrt (by positivity)).const_sub (√a)).const_mul k)
  rw [hder.deriv]
  ring

end ElectronChargeOfAnNmosStructure
